import Mathlib

/-!
# Phonon drag in the Bloch–Grüneisen resistivity: algebraic and calculus steps

Electrons in a metal at temperature T follow a Fermi distribution drifting with velocity v. They emit and absorb phonons of wave vector q and frequency ω, without Umklapp. Other processes relax each phonon mode towards the resting Bose distribution.

Nq is the mode's occupation; x = ħω/(k_BT) and w = ħ(ω − q·v)/(k_BT). For an electron with wave vector k and energy ε, y = (ε − ħk·v − μ)/(k_BT), with chemical potential μ. States k and k + q have occupations f = 1/(exp(y) + 1) and f′ = 1/(exp(y + w) + 1).

g = κω is the mode's damping rate by electrons, with κ a dimensionless coupling constant; ta is the relaxation time τ from other processes. Dl is the excess of the drifting over the resting Bose occupation. bb = κτk_BT/ħ, so bb·x = g·ta.
-/

open Real

namespace PhononDragInTheBlochGr

/-- For positive y, w and Nq, the emission factor f′(1 − f)(Nq + 1) minus the absorption factor f(1 − f′)Nq equals f − f′ times the difference between the drifting Bose occupation 1/(exp(w) − 1) and Nq. -/
theorem emission_minus_absorption_eq_fermi_difference_mul_bose_deviation (y w Nq : ℝ) (hy : 0 < y) (hw : 0 < w) (hNq : 0 < Nq) (hne : exp w - 1 ≠ 0) :
    1 / (exp (y + w) + 1) * (1 - 1 / (exp y + 1)) * (Nq + 1) - 1 / (exp y + 1) * (1 - 1 / (exp (y + w) + 1)) * Nq = (1 / (exp y + 1) - 1 / (exp (y + w) + 1)) * (1 / (exp w - 1) - Nq) := by
  simp only [Real.exp_add, Real.exp_sub, Real.exp_neg]
  field_simp
  ring

/-- For x > 0, minus the derivative of the Bose occupation 1/(exp(x) − 1) with respect to x equals 1/((exp(x) − 1)(1 − exp(−x))). -/
theorem neg_deriv_bose_occupation (x : ℝ) (hx : 0 < x) (hne : exp x - 1 ≠ 0) (hne1 : (exp x - 1) * (1 - exp (-x)) ≠ 0) :
    -deriv (fun x ↦ 1 / (exp x - 1)) x = 1 / ((exp x - 1) * (1 - exp (-x))) := by
  have hder : HasDerivAt (fun x ↦ 1 / (exp x - 1)) _ x :=
    (hasDerivAt_const _ 1).fun_div ((hasDerivAt_id' _).exp.sub_const 1) hne
  rw [hder.deriv]
  simp only [Real.exp_add, Real.exp_sub, Real.exp_neg]
  field_simp
  ring

/-- For positive g, ta and Dl, the excess phonon occupation δN = g·ta·Dl/(1 + g·ta) satisfies the steady-state balance: the net gain from the electrons, g(Dl − δN), equals the loss to other processes, δN/ta. -/
theorem dragged_occupation_satisfies_steady_state_balance (g ta Dl : ℝ) (hg : 0 < g) (hta : 0 < ta) (hDl : 0 < Dl) :
    g * (Dl - g * ta * Dl / (1 + g * ta)) = g * ta * Dl / (1 + g * ta) / ta := by
  field_simp
  ring

/-- For positive g, ta and Dl, and with the steady-state excess occupation δN = g·ta·Dl/(1 + g·ta), the net rate g(Dl − δN) at which electrons emit phonons into the mode equals g·Dl/(1 + g·ta). -/
theorem net_phonon_emission_rate_with_drag (g ta Dl : ℝ) (hg : 0 < g) (hta : 0 < ta) (hDl : 0 < Dl) :
    g * (Dl - g * ta * Dl / (1 + g * ta)) = g * Dl / (1 + g * ta) := by
  field_simp
  ring

/-- For positive x and bb, the drag factor 1/(1 + bb·x) equals its first-order expansion 1 − bb·x plus the exact remainder bb²·x²/(1 + bb·x). -/
theorem drag_factor_eq_first_order_plus_remainder (x bb : ℝ) (hx : 0 < x) (hbb : 0 < bb) :
    1 / (1 + bb * x) = 1 - bb * x + bb ^ 2 * x ^ 2 / (1 + bb * x) := by
  field_simp
  ring

end PhononDragInTheBlochGr
